import Mathlib

/-!
# Energy transfer to a surface atom by a light ion in two head-on collisions

An ion of mass ma enters a solid along the inward surface normal with velocity v > 0. Being lighter than the target atoms, of mass mb, it rebounds head-on from a deeper atom and then strikes a surface atom head-on from below. The collisions are successive, elastic and non-relativistic, each with a free atom initially at rest, and no energy is lost between them. Head-on means the limit of vanishing tilt of the return path. Velocities count positive inward.

After the first collision the ion has velocity v1 and the deeper atom w1. After the second the ion has velocity v2 and the surface atom w2. The energy transfer factor is gs = 4·ma·mb/(ma + mb)². The theorems take the velocity formulas as hypotheses and assume positive masses; they do not require ma < mb.
-/

open Real

namespace EnergyTransferToASurfaceAtom

/-- With v1 = −(mb − ma)·v/(ma + mb) and w1 = v + v1, the total momentum of the ion and the deeper atom after the first collision equals the ion's initial momentum. -/
theorem rebound_velocities_conserve_momentum (ma mb v v1 w1 : ℝ) (hma : 0 < ma) (hmb : 0 < mb) (hv : 0 < v)
    (ev1 : v1 = (-(mb - ma)) / (ma + mb) * v) (ew1 : w1 = v + v1) :
    ma * v1 + mb * w1 = ma * v := by
  subst ew1 ev1
  field_simp
  ring

/-- With v1 = −(mb − ma)·v/(ma + mb) and w1 = v + v1, the total kinetic energy of the ion and the deeper atom after the first collision equals the ion's initial kinetic energy. The common factor ½ is omitted. -/
theorem rebound_velocities_conserve_kinetic_energy (ma mb v v1 w1 : ℝ) (hma : 0 < ma) (hmb : 0 < mb) (hv : 0 < v)
    (ev1 : v1 = (-(mb - ma)) / (ma + mb) * v) (ew1 : w1 = v + v1) :
    ma * v1 ^ 2 + mb * w1 ^ 2 = ma * v ^ 2 := by
  subst ew1 ev1
  field_simp
  ring

/-- With w2 = 2·ma·v1/(ma + mb) and v2 = w2 − v1, the total momentum of the ion and the surface atom after the second collision equals the ion's momentum after the rebound. -/
theorem second_collision_velocities_conserve_momentum (ma mb v v1 w2 v2 : ℝ) (hma : 0 < ma) (hmb : 0 < mb) (hv : 0 < v)
    (ev1 : v1 = (-(mb - ma)) / (ma + mb) * v) (ew2 : w2 = 2 * ma * v1 / (ma + mb))
    (ev2 : v2 = w2 - v1) :
    ma * v2 + mb * w2 = ma * v1 := by
  subst ev2 ew2 ev1
  field_simp
  ring

/-- With w2 = 2·ma·v1/(ma + mb) and v2 = w2 − v1, the total kinetic energy of the ion and the surface atom after the second collision equals the ion's kinetic energy after the rebound. The common factor ½ is omitted. -/
theorem second_collision_velocities_conserve_kinetic_energy (ma mb v v1 w2 v2 : ℝ) (hma : 0 < ma) (hmb : 0 < mb) (hv : 0 < v)
    (ev1 : v1 = (-(mb - ma)) / (ma + mb) * v) (ew2 : w2 = 2 * ma * v1 / (ma + mb))
    (ev2 : v2 = w2 - v1) :
    ma * v2 ^ 2 + mb * w2 ^ 2 = ma * v1 ^ 2 := by
  subst ev2 ew2 ev1
  field_simp
  ring

/-- With the given velocities v1 and w2, the surface atom's kinetic energy ½·mb·w2² is the fraction gs·(1 − gs) of the ion's initial kinetic energy ½·ma·v². -/
theorem surface_atom_energy_fraction_after_two_collisions (ma mb v gs v1 w2 : ℝ) (hma : 0 < ma) (hmb : 0 < mb) (hv : 0 < v)
    (egs : gs = 4 * ma * mb / (ma + mb) ^ 2) (ev1 : v1 = (-(mb - ma)) / (ma + mb) * v)
    (ew2 : w2 = 2 * ma * v1 / (ma + mb)) :
    mb * w2 ^ 2 / 2 = gs * (1 - gs) * ma * v ^ 2 / 2 := by
  subst ew2 ev1 egs
  field_simp
  ring

end EnergyTransferToASurfaceAtom
